import Mathlib

/-!
# Dirac electron in a uniform magnetic field: the Gaussian oscillator state and the first level spacing

An electron of mass m and charge −e obeys the Dirac equation in a uniform magnetic field B along z, with vector potential (0, Bx, 0). For one two-component spinor this becomes the Feynman–Gell-Mann equation, whose transverse part is a harmonic oscillator. With ħ = c = 1 and no momentum along z, the positive energies are W = √(m² + 2eBN), N = 0, 1, 2, ….

In the first theorem (ħ = c = 1), x is the Cartesian coordinate, eB is the positive product of e and B, kap is the wave number along y, and gauss0 is the unnormalized Gaussian exp(−eB(x + kap/eB)²/2). The kinetic momentum along y is kap + eB·x.

In the second, bs is the dimensionless field ħω_c/(mc²), with cyclotron frequency ω_c = eB/m in SI units. The levels N = 0 and N = 1 lie at mc² and mc²√(1 + 2·bs).
-/

open Real

namespace DiracElectronInAUniformMagnetic

/-- For eB > 0, the x-derivative of the Gaussian centred at −kap/eB equals −(kap + eB·x) times the Gaussian itself. -/
theorem lowest_oscillator_gaussian_derivative (x eB kap gauss0 : ℝ) (heB : 0 < eB)
    (egauss0 : gauss0 = exp ((-eB) * (x + kap / eB) ^ 2 / 2)) :
    deriv (fun x ↦ exp ((-eB) * (x + kap / eB) ^ 2 / 2)) x = (-(kap + eB * x)) * gauss0 := by
  subst egauss0
  have hder : HasDerivAt (fun x ↦ exp ((-eB) * (x + kap / eB) ^ 2 / 2)) _ x :=
    (((((hasDerivAt_id' _).add_const (kap / eB)).fun_pow 2).const_mul (-eB)).div_const 2).exp
  rw [hder.deriv]
  grind

/-- For bs > 0, the spacing √(1 + 2·bs) − 1 between the levels N = 1 and N = 0, in units of mc², equals 2·bs/(1 + √(1 + 2·bs)). -/
theorem first_level_spacing_rationalized (bs : ℝ) (hbs : 0 < bs) :
    √(1 + 2 * bs) - 1 = 2 * bs / (1 + √(1 + 2 * bs)) := by
  grind

end DiracElectronInAUniformMagnetic
